import Mathlib

/-!
# Magnetic field of a circularly polarised standing wave

Two counter-propagating, circularly polarised laser pulses overlap, and the overlap is treated as an unbounded monochromatic standing wave. In units with c = 1 the wave number equals the angular frequency, and the vector potential is A = A₀ sin(w·t) (cos(w·z), sin(w·z), 0). Here w is the angular frequency (and wave number), t the time and z the coordinate along the beams. Since A depends on position only through z, the magnetic field B = ∇ × A has the transverse components Bx = −∂Ay/∂z and By = ∂Ax/∂z. The theorems evaluate these two z-derivatives at fixed t, with the constant amplitude A₀ divided out, and are stated for positive w, t and z. They are the transverse components of the relation B = −w·A.
-/

open Real

namespace MagneticFieldOfACircularlyPolarised

/-- For positive w, t and z, minus the z-derivative of Ay/A₀ = sin(w·t) sin(w·z) equals −w times Ax/A₀ = sin(w·t) cos(w·z). This is the x component of B = −w·A. -/
theorem standing_wave_curl_x_eq_neg_wavenumber_mul_potential_x (w t z : ℝ) (hw : 0 < w) (ht : 0 < t) (hz : 0 < z) :
    -deriv (fun z ↦ sin (w * t) * sin (w * z)) z = (-w) * sin (w * t) * cos (w * z) := by
  have hder : HasDerivAt (fun z ↦ sin (w * t) * sin (w * z)) _ z :=
    ((hasDerivAt_id' _).const_mul w).sin.const_mul (sin (w * t))
  rw [hder.deriv]
  ring

/-- For positive w, t and z, the z-derivative of Ax/A₀ = sin(w·t) cos(w·z) equals −w times Ay/A₀ = sin(w·t) sin(w·z). This is the y component of B = −w·A. -/
theorem standing_wave_curl_y_eq_neg_wavenumber_mul_potential_y (w t z : ℝ) (hw : 0 < w) (ht : 0 < t) (hz : 0 < z) :
    deriv (fun z ↦ sin (w * t) * cos (w * z)) z = (-w) * sin (w * t) * sin (w * z) := by
  have hder : HasDerivAt (fun z ↦ sin (w * t) * cos (w * z)) _ z :=
    ((hasDerivAt_id' _).const_mul w).cos.const_mul (sin (w * t))
  rw [hder.deriv]
  ring

end MagneticFieldOfACircularlyPolarised
